import Mathlib

/-!
# Autler–Townes doublet at resonant coupling: identities for the central dip and the absorption maxima

A weak probe drives the g–e transition of a three-level atom at rest, and a resonant field of Rabi frequency Om couples e to r. The premises are the rotating-wave approximation, Lindblad damping and a steady state to first order in the probe. The g–e and g–r coherences decay at rates g1 and g2, and u is the squared probe detuning. Define gb = (g1+g2)/2, etas = g1−g2, Ks = g1·g2+Om²/4 and Brk = (g1+2·g2)·Ks−4·g2·gb².

The following is taken as given. The absorption line shape is A = (g2·Ks+g1·u)/((Ks−u)²+4·gb²·u). Its derivative dA/du is N(u) = −g1·u²−2·g2·Ks·u+Ks·Brk divided by the square of A's denominator, so a positive root of N locates the two maxima. A central dip exists when Brk > 0, that is, when Om² > 4·g2³/(g1+2·g2). The poles of the probe response have distinct real parts when Om² > etas².
-/

open Real

namespace AutlerTownesDoubletAtResonantCoupling

/-- The factor Brk, whose sign decides whether the absorption line has a central dip, equals (g1+2·g2)·Om²/4 − g2³. -/
theorem dip_factor_in_terms_of_rabi_frequency (g1 g2 Om Ks gb Brk : ℝ) (hg1 : 0 < g1) (hg2 : 0 < g2) (hOm : 0 < Om)
    (eKs : Ks = g1 * g2 + Om ^ 2 / 4) (egb : gb = (g1 + g2) / 2)
    (eBrk : Brk = (g1 + 2 * g2) * Ks - 4 * g2 * gb ^ 2) :
    Brk = (g1 + 2 * g2) * Om ^ 2 / 4 - g2 ^ 3 := by
  subst eBrk egb eKs
  ring

/-- The squared threshold Rabi frequency for pole splitting, etas², minus that for the central dip, 4·g2³/(g1+2·g2), equals 4·gb²·(g1−2·g2)/(g1+2·g2). -/
theorem difference_of_squared_splitting_and_dip_thresholds (g1 g2 etas gb : ℝ) (hg1 : 0 < g1) (hg2 : 0 < g2) (eetas : etas = g1 - g2)
    (egb : gb = (g1 + g2) / 2) :
    etas ^ 2 - 4 * g2 ^ 3 / (g1 + 2 * g2) = 4 * gb ^ 2 * (g1 - 2 * g2) / (g1 + 2 * g2) := by
  subst egb eetas
  field_simp
  ring

/-- The discriminant of N(u), the numerator of dA/du viewed as a quadratic in u, equals 4·gb²·Ks·Om². -/
theorem discriminant_of_slope_numerator (g1 g2 Om Ks gb Brk : ℝ) (hg1 : 0 < g1) (hg2 : 0 < g2) (hOm : 0 < Om)
    (eKs : Ks = g1 * g2 + Om ^ 2 / 4) (egb : gb = (g1 + g2) / 2)
    (eBrk : Brk = (g1 + 2 * g2) * Ks - 4 * g2 * gb ^ 2) :
    (2 * g2 * Ks) ^ 2 + 4 * g1 * Ks * Brk = 4 * gb ^ 2 * Ks * Om ^ 2 := by
  subst eBrk egb eKs
  ring

end AutlerTownesDoubletAtResonantCoupling
